import Mathlib

/-!
# Dividing surfaces and tension of liquid droplets and threads

A liquid droplet or cylindrical thread is in equilibrium with its vapour. R is the radius of a dividing surface that is moved notionally while the fluid stays unchanged. At the surface of tension, with radius a and tension g, the derivative of the tension by R vanishes. D is the bulk pressure of liquid minus vapour at equal temperature and chemical potential.

The trial tension g·exp(−R) has prefactor g and R in a fixed length unit. The membrane has the actual radius R and constant tension g. In the last theorem, R belongs to the surface of tension and g is its tension's large-R limit.

m is the chemical potential minus its value at D = 0, q the liquid's number density minus the vapour's, k the excess atoms per area at the surface of tension, b the tension extrapolated to m = 0, and d = k/q.
-/

open Real

namespace DividingSurfacesAndTensionOfLiquid

/-- For a droplet with tension g(a²/(3R²) + 2R/(3a)) at the dividing surface and pressure difference 2g/a, area times tension minus volume times pressure difference equals (4π/3)a²g for every R. -/
theorem droplet_work_independent_of_dividing_radius (R a g : ℝ) (hR : 0 < R) (ha : 0 < a) (hg : 0 < g) :
    4 * π * R ^ 2 * g * (a ^ 2 / (3 * R ^ 2) + 2 * R / (3 * a)) - 4 * π / 3 * R ^ 3 * 2 * g / a = 4 * π / 3 * a ^ 2 * g := by
  field_simp
  ring

/-- The droplet's tension g(a²/(3R²) + 2R/(3a)) exceeds g by g(R − a)²(2R + a)/(3R²a). -/
theorem droplet_tension_excess_over_surface_of_tension (R a g : ℝ) (hR : 0 < R) (ha : 0 < a) (hg : 0 < g) :
    g * (a ^ 2 / (3 * R ^ 2) + 2 * R / (3 * a)) - g = g * (R - a) ^ 2 * (2 * R + a) / (3 * R ^ 2 * a) := by
  field_simp
  ring

/-- With the radius 2g/D for the surface of tension, one third of the droplet's area times tension equals 16πg³/(3D²). -/
theorem droplet_work_in_terms_of_pressure_difference (g D : ℝ) (hg : 0 < g) (hD : 0 < D) :
    4 * π / 3 * (2 * g / D) ^ 2 * g = 16 * π * g ^ 3 / (3 * D ^ 2) := by
  ring

/-- For a thread with the trial tension g·exp(−R), take area times tension minus volume times D, both per length of thread. The derivative of this difference by R, divided by 2πR, equals −D plus the tension over R plus the derivative of the tension. -/
theorem thread_notional_derivative_for_exponential_trial_tension (R g D : ℝ) (hR : 0 < R) (hg : 0 < g) (hD : 0 < D) :
    deriv (fun R ↦ (-D) * π * R ^ 2 + 2 * π * R * g * exp (-R)) R / (2 * π * R) = (-D) + g * exp (-R) / R + deriv (fun R ↦ g * exp (-R)) R := by
  have hder1 : HasDerivAt (fun R ↦ (-D) * π * R ^ 2 + 2 * π * R * g * exp (-R)) _ R :=
    (((hasDerivAt_id' _).fun_pow 2).const_mul ((-D) * π)).fun_add ((((hasDerivAt_id' _).const_mul (2 * π)).mul_const g).fun_mul (hasDerivAt_id' _).fun_neg.exp)
  have hder2 : HasDerivAt (fun R ↦ g * exp (-R)) _ R :=
    (hasDerivAt_id' _).fun_neg.exp.const_mul g
  rw [hder1.deriv, hder2.deriv]
  field_simp
  ring

/-- For the thread's tension (g/2)(a/R + R/a), the tension over R plus its derivative by R equals g/a at every R. -/
theorem thread_tension_satisfies_generalized_laplace (R a g : ℝ) (hR : 0 < R) (ha : 0 < a) (hg : 0 < g) :
    g / 2 * (a / R + R / a) / R + deriv (fun R ↦ g / 2 * (a / R + R / a)) R = g / a := by
  have hder : HasDerivAt (fun R ↦ g / 2 * (a / R + R / a)) _ R :=
    (((hasDerivAt_const _ a).fun_div (hasDerivAt_id' _) (by positivity)).fun_add ((hasDerivAt_id' _).div_const a)).const_mul (g / 2)
  rw [hder.deriv]
  field_simp
  ring

/-- For a thread with tension (g/2)(a/R + R/a) and pressure difference g/a, area times tension minus volume times pressure difference, both per length, equals πag for every R. -/
theorem thread_work_per_length_independent_of_dividing_radius (R a g : ℝ) (hR : 0 < R) (ha : 0 < a) (hg : 0 < g) :
    2 * π * R * g / 2 * (a / R + R / a) - π * R ^ 2 * g / a = π * a * g := by
  field_simp
  ring

/-- The thread's tension (g/2)(a/R + R/a) exceeds g by g(R − a)²/(2Ra). -/
theorem thread_tension_excess_over_surface_of_tension (R a g : ℝ) (hR : 0 < R) (ha : 0 < a) (hg : 0 < g) :
    g / 2 * (a / R + R / a) - g = g * (R - a) ^ 2 / (2 * R * a) := by
  field_simp
  ring

/-- The derivative of the thread's tension (g/2)(a/R + R/a) by the dividing radius R is (g/2)(1/a − a/R²). -/
theorem thread_notional_derivative_of_tension (R a g : ℝ) (hR : 0 < R) (ha : 0 < a) (hg : 0 < g) :
    deriv (fun R ↦ g / 2 * (a / R + R / a)) R = g / 2 * (1 / a - a / R ^ 2) := by
  have hder : HasDerivAt (fun R ↦ g / 2 * (a / R + R / a)) _ R :=
    (((hasDerivAt_const _ a).fun_div (hasDerivAt_id' _) (by positivity)).fun_add ((hasDerivAt_id' _).div_const a)).const_mul (g / 2)
  rw [hder.deriv]
  ring

/-- The work of formation per length of the cylindrical membrane, 2πRg − πR²D, has zero derivative by R at R = g/D. -/
theorem membrane_work_stationary_at_laplace_radius (g D : ℝ) (hg : 0 < g) (hD : 0 < D) :
    deriv (fun R ↦ 2 * π * R * g - π * R ^ 2 * D) (g / D) = 0 := by
  have hder : HasDerivAt (fun R ↦ 2 * π * R * g - π * R ^ 2 * D) _ (g / D) :=
    (((hasDerivAt_id' _).const_mul (2 * π)).mul_const g).fun_sub ((((hasDerivAt_id' _).fun_pow 2).const_mul π).mul_const D)
  rw [hder.deriv]
  grind

/-- At the radius g/D, the work of formation per length of the cylindrical membrane equals πg²/D. -/
theorem membrane_work_per_length_at_laplace_radius (g D : ℝ) (hg : 0 < g) (hD : 0 < D) :
    2 * π * (g / D) * g - π * (g / D) ^ 2 * D = π * g ^ 2 / D := by
  field_simp
  ring

/-- Let a thread have the tension b − k·m at its surface of tension and the pressure difference q·m, so that this surface has the radius r = (b − k·m)/(q·m). Then the derivative of the work per length π(b − k·m)²/(q·m) by m is −2πrk − πr²q. -/
theorem thread_work_derivative_by_chemical_potential_for_linear_tension (b k q m : ℝ) (hb : 0 < b) (hk : 0 < k) (hq : 0 < q) (hm : 0 < m) :
    deriv (fun m ↦ π * (b - k * m) ^ 2 / (q * m)) m = (-2) * π * (b - k * m) / (q * m) * k - π * ((b - k * m) / (q * m)) ^ 2 * q := by
  have hder : HasDerivAt (fun m ↦ π * (b - k * m) ^ 2 / (q * m)) _ m :=
    (((((hasDerivAt_id' _).const_mul k).const_sub b).fun_pow 2).const_mul π).fun_div ((hasDerivAt_id' _).const_mul q) (by positivity)
  rw [hder.deriv]
  field_simp
  ring

/-- If the tension at a thread's surface of tension depends on the radius of that surface as gR/(R + d) with constant d, the derivative of its logarithm by the logarithm of R is d/(R + d). -/
theorem thread_tension_logarithmic_size_dependence (R g d : ℝ) (hR : 0 < R) (hg : 0 < g) (hd : 0 < d) :
    R * deriv (fun R ↦ log (g * R / (R + d))) R = d / (R + d) := by
  have hder : HasDerivAt (fun R ↦ log (g * R / (R + d))) _ R :=
    (((hasDerivAt_id' _).const_mul g).fun_div ((hasDerivAt_id' _).add_const d) (by positivity)).log (by positivity)
  rw [hder.deriv]
  field_simp
  ring

end DividingSurfacesAndTensionOfLiquid
